import Mathlib

/-!
# Galvanic attack on a Co line joined to a Cu pad: oxidant flux and end conditions along the line

A dissolving Co line (width ws, length Ls) joins a Cu pad with rs times its area, under still liquid of depth ds. An oxidant of diffusivity Ds has concentration cbs at the free surface and zero on both metals, where it is reduced at the limiting current density iLs. At height ys its steady concentration is cbs·ys/ds.

Position xs runs from the pad (0) to the far end (Ls). The metal is equipotential; the liquid is ohmic with conductivity κ, its potential uniform over each cross-section. The dissolution current density is iLs + E/Rps, with electrode potential E and area-specific polarization resistance Rps. The decay length is lams = √(κ·ds·Rps), so the ionic current toward the far end is ws·(lams²/Rps)·dE/dxs. The potential profile is taken as E = Rps·iLs·rs·(Ls/lams)·cosh((Ls − xs)/lams)/sinh(Ls/lams). All parameters are positive.
-/

open Real

namespace GalvanicAttackOnACoLine

/-- For the linear concentration profile, the diffusive oxidant flux toward the metals, Ds times the vertical concentration gradient, equals Ds·cbs/ds at any positive height. -/
theorem oxidant_flux_of_linear_profile (Ds cbs ds ys : ℝ) (hDs : 0 < Ds) (hcbs : 0 < cbs) (hds : 0 < ds) (hys : 0 < ys) :
    Ds * deriv (fun ys ↦ cbs * ys / ds) ys = Ds * cbs / ds := by
  have hder : HasDerivAt (fun ys ↦ cbs * ys / ds) _ ys :=
    ((hasDerivAt_id' _).const_mul cbs).div_const ds
  rw [hder.deriv]
  ring

/-- The shape cosh((Ls − xs)/lams) of the potential profile has zero slope at the far end of the line, xs = Ls. -/
theorem potential_profile_slope_zero_at_far_end (Ls lams : ℝ) (hLs : 0 < Ls) (hlams : 0 < lams) :
    deriv (fun xs ↦ cosh ((Ls - xs) / lams)) Ls = 0 := by
  have hder : HasDerivAt (fun xs ↦ cosh ((Ls - xs) / lams)) _ Ls :=
    (((hasDerivAt_id' _).const_sub Ls).div_const lams).cosh
  rw [hder.deriv]
  norm_num

/-- For the given potential profile, the ionic current along the line at xs = 0 equals −iLs·rs·ws·Ls, which is minus the limiting reduction current on the pad of area rs·ws·Ls. -/
theorem ionic_current_at_pad_eq_neg_pad_reduction_current (Ls lams Rps iLs ws rs : ℝ) (hLs : 0 < Ls) (hlams : 0 < lams) (hRps : 0 < Rps)
    (hiLs : 0 < iLs) (hws : 0 < ws) (hrs : 0 < rs) :
    ws * (lams ^ 2 / Rps) * deriv (fun xs ↦ Rps * iLs * rs * (Ls / lams) * cosh ((Ls - xs) / lams) / sinh (Ls / lams)) 0 = (-iLs) * rs * ws * Ls := by
  have hder : HasDerivAt (fun xs ↦ Rps * iLs * rs * (Ls / lams) * cosh ((Ls - xs) / lams) / sinh (Ls / lams)) _ 0 :=
    ((((hasDerivAt_id' _).const_sub Ls).div_const lams).cosh.const_mul (Rps * iLs * rs * (Ls / lams))).div_const (sinh (Ls / lams))
  rw [hder.deriv]
  field_simp
  ring

end GalvanicAttackOnACoLine
